import Mathlib

/-!
# Response of a moiré period to strain in one lattice

A layer on a substrate, such as graphene on Ir(111), is modelled as two flat, rigid, aligned hexagonal lattices. Unstrained, the layer has lattice constant a and the substrate has b = (1 + d)a, where d > 0 is the mismatch. The moiré period is then L₀ = ab/(b − a). One lattice is stretched isotropically by the strain s, which multiplies its lattice constant by 1 + s, while the other stays fixed. The moiré period L then follows from L/L₀ = (1 + s)d/(d − s) if the layer is stretched, and from L/L₀ = (1 + s)d/(d + (1 + d)s) if the substrate is stretched.
-/

open Real

namespace ResponseOfAMoirPeriodTo

/-- For a stretched layer on a fixed substrate, the derivative of the relative moiré period L/L₀ with respect to the strain s, at s = 0, is (1 + d)/d. -/
theorem deriv_relative_moire_period_layer_strain_at_zero (d : ℝ) (hd : 0 < d) (hne : d - 0 ≠ 0) :
    deriv (fun s ↦ (1 + s) * d / (d - s)) 0 = (1 + d) / d := by
  have hder : HasDerivAt (fun s ↦ (1 + s) * d / (d - s)) _ 0 :=
    (((hasDerivAt_id' _).const_add 1).mul_const d).fun_div ((hasDerivAt_id' _).const_sub d) (by positivity)
  rw [hder.deriv]
  field_simp
  ring

/-- For a stretched substrate under a fixed layer, the derivative of the relative moiré period L/L₀ with respect to the strain s, at s = 0, is −1/d. -/
theorem deriv_relative_moire_period_substrate_strain_at_zero (d : ℝ) (hd : 0 < d) (hne : d + (1 + d) * 0 ≠ 0) :
    deriv (fun s ↦ (1 + s) * d / (d + (1 + d) * s)) 0 = (-1) / d := by
  have hder : HasDerivAt (fun s ↦ (1 + s) * d / (d + (1 + d) * s)) _ 0 :=
    (((hasDerivAt_id' _).const_add 1).mul_const d).fun_div (((hasDerivAt_id' _).const_mul (1 + d)).const_add d) (by positivity)
  rw [hder.deriv]
  field_simp
  ring

end ResponseOfAMoirPeriodTo
